import Mathlib

/-!
# Width of the stability field of an intermediate oxide

Immiscible solids MO_x, MO_y, MO_z of a metal M have fixed oxygen contents x, y, z > 0 and Gibbs energies independent of pressure and size. They equilibrate at temperature Tt with ideal O₂ at pressure p (standard pressure p°); Rg is the gas constant. Per mole of M, gx, gy, gz are standard Gibbs energies of formation. The chemical potential of O atoms is mu = (Rg·Tt/2)·ln(p/p°). The solid with the lowest grand potential (gx − x·mu for MO_x) is stable. The indicated pairs coexist at mu = mxy, myz, mxz, that is, at pressures p_xy, p_yz, p_xz. Ds is the Gibbs energy of the disproportionation MO_y → fr MO_x + (1 − fr) MO_z. Cs is the composition factor in ln(p_yz/p_xy) = Cs·Ds/(Rg·Tt). Aa and Bb are reference energy shifts per mole of M and O atoms.
-/

open Real

namespace WidthOfTheStabilityFieldOf

/-- The grand potential of MO_x minus that of MO_y equals (y − x)(mu − mxy), where mxy is the chord slope (gy − gx)/(y − x). -/
theorem grand_potential_difference_xy (x y gx gy mu mxy : ℝ) (hx : 0 < x) (hy : 0 < y) (hne : y - x ≠ 0)
    (emxy : mxy = (gy - gx) / (y - x)) :
    gx - x * mu - (gy - y * mu) = (y - x) * (mu - mxy) := by
  subst emxy
  field_simp
  ring

/-- With the fraction fr = (z − y)/(z − x) of the metal in MO_x and the rest in MO_z, the mixture has y oxygen atoms per metal atom. -/
theorem disproportionation_conserves_oxygen (x y z fr : ℝ) (hx : 0 < x) (hy : 0 < y) (hz : 0 < z) (hne : z - x ≠ 0)
    (efr : fr = (z - y) / (z - x)) :
    fr * x + (1 - fr) * z = y := by
  subst efr
  field_simp
  ring

/-- The fraction 1 − fr of the metal that goes into MO_z equals (y − x)/(z − x). -/
theorem metal_fraction_in_oxide_z (x y z fr : ℝ) (hx : 0 < x) (hy : 0 < y) (hz : 0 < z) (hne : z - x ≠ 0)
    (efr : fr = (z - y) / (z - x)) :
    1 - fr = (y - x) / (z - x) := by
  subst efr
  field_simp
  ring

/-- In terms of the compositions, the disproportionation energy Ds is ((z − y)·gx + (y − x)·gz)/(z − x) − gy. -/
theorem disproportionation_energy_from_compositions (x y z gx gy gz fr Ds : ℝ) (hx : 0 < x) (hy : 0 < y) (hz : 0 < z) (hne : z - x ≠ 0)
    (efr : fr = (z - y) / (z - x)) (eDs : Ds = fr * gx + (1 - fr) * gz - gy) :
    Ds = ((z - y) * gx + (y - x) * gz) / (z - x) - gy := by
  subst eDs efr
  field_simp
  ring

/-- The disproportionation energy is unchanged when Aa + Bb·i is added to the Gibbs energy of formation of each solid MO_i. -/
theorem disproportionation_energy_independent_of_references (x y z gx gy gz Aa Bb fr Ds : ℝ) (hx : 0 < x) (hy : 0 < y) (hz : 0 < z) (hne : z - x ≠ 0)
    (efr : fr = (z - y) / (z - x)) (eDs : Ds = fr * gx + (1 - fr) * gz - gy) :
    fr * (gx + Aa + Bb * x) + (1 - fr) * (gz + Aa + Bb * z) - (gy + Aa + Bb * y) = Ds := by
  subst eDs efr
  field_simp
  ring

/-- At any oxygen chemical potential mu, the grand potentials of MO_x and MO_z, weighted by fr and 1 − fr, minus the grand potential of MO_y give Ds. -/
theorem disproportionation_energy_from_grand_potentials (x y z gx gy gz mu fr Ds : ℝ) (hx : 0 < x) (hy : 0 < y) (hz : 0 < z) (hne : z - x ≠ 0)
    (efr : fr = (z - y) / (z - x)) (eDs : Ds = fr * gx + (1 - fr) * gz - gy) :
    fr * (gx - x * mu) + (1 - fr) * (gz - z * mu) - (gy - y * mu) = Ds := by
  subst eDs efr
  field_simp
  ring

/-- The signed width of the MO_y field, ln(p_yz/p_xy) = 2(myz − mxy)/(Rg·Tt), equals 2·Ds·(z − x)/(Rg·Tt·(y − x)(z − y)). -/
theorem field_width_from_disproportionation_energy (x y z Tt Rg gx gy gz fr Ds mxy myz : ℝ) (hx : 0 < x) (hy : 0 < y) (hz : 0 < z)
    (hTt : 0 < Tt) (hRg : 0 < Rg) (hne : z - x ≠ 0) (hne1 : y - x ≠ 0) (hne2 : z - y ≠ 0)
    (hne3 : Rg * Tt * (y - x) * (z - y) ≠ 0) (efr : fr = (z - y) / (z - x))
    (eDs : Ds = fr * gx + (1 - fr) * gz - gy) (emxy : mxy = (gy - gx) / (y - x))
    (emyz : myz = (gz - gy) / (z - y)) :
    2 * (myz - mxy) / (Rg * Tt) = 2 * Ds * (z - x) / (Rg * Tt * (y - x) * (z - y)) := by
  subst emyz emxy eDs efr
  field_simp
  ring

/-- The composition factor Cs = 2(z − x)/((y − x)(z − y)) is the sum of 2/(y − x) and 2/(z − y), one term for each neighbour of MO_y. -/
theorem composition_factor_as_sum (x y z Cs : ℝ) (hx : 0 < x) (hy : 0 < y) (hz : 0 < z) (hne : (y - x) * (z - y) ≠ 0)
    (hne1 : y - x ≠ 0) (hne2 : z - y ≠ 0) (eCs : Cs = 2 * (z - x) / ((y - x) * (z - y))) :
    Cs = 2 / (y - x) + 2 / (z - y) := by
  subst eCs
  field_simp
  ring

/-- The grand potential of MO_z minus that of MO_y equals (z − y)(myz − mu), where myz is the chord slope (gz − gy)/(z − y). -/
theorem grand_potential_difference_zy (y z gy gz mu myz : ℝ) (hy : 0 < y) (hz : 0 < z) (hne : z - y ≠ 0)
    (emyz : myz = (gz - gy) / (z - y)) :
    gz - z * mu - (gy - y * mu) = (z - y) * (myz - mu) := by
  subst emyz
  field_simp
  ring

/-- At mu = mxz, where MO_x and MO_z are in equilibrium with each other, the grand potential of MO_x minus that of MO_y equals Ds. -/
theorem margin_over_x_at_neighbour_equilibrium (x y z gx gy gz fr Ds mxz : ℝ) (hx : 0 < x) (hy : 0 < y) (hz : 0 < z) (hne : z - x ≠ 0)
    (efr : fr = (z - y) / (z - x)) (eDs : Ds = fr * gx + (1 - fr) * gz - gy)
    (emxz : mxz = (gz - gx) / (z - x)) :
    gx - x * mxz - (gy - y * mxz) = Ds := by
  subst emxz eDs efr
  field_simp
  ring

/-- At mu = mxz, the grand potential of MO_z minus that of MO_y equals Ds. -/
theorem margin_over_z_at_neighbour_equilibrium (x y z gx gy gz fr Ds mxz : ℝ) (hx : 0 < x) (hy : 0 < y) (hz : 0 < z) (hne : z - x ≠ 0)
    (efr : fr = (z - y) / (z - x)) (eDs : Ds = fr * gx + (1 - fr) * gz - gy)
    (emxz : mxz = (gz - gx) / (z - x)) :
    gz - z * mxz - (gy - y * mxz) = Ds := by
  subst emxz eDs efr
  ring

/-- The signed distance in O₂ chemical potential from the MO_x/MO_y boundary to the MO_x/MO_z equilibrium, 2(mxz − mxy) = Rg·Tt·ln(p_xz/p_xy), equals 2·Ds/(y − x). -/
theorem distance_from_xy_boundary_to_neighbour_equilibrium (x y z gx gy gz fr Ds mxy mxz : ℝ) (hx : 0 < x) (hy : 0 < y) (hz : 0 < z)
    (hne : z - x ≠ 0) (hne1 : y - x ≠ 0) (efr : fr = (z - y) / (z - x))
    (eDs : Ds = fr * gx + (1 - fr) * gz - gy) (emxy : mxy = (gy - gx) / (y - x))
    (emxz : mxz = (gz - gx) / (z - x)) :
    2 * (mxz - mxy) = 2 * Ds / (y - x) := by
  subst emxz emxy eDs efr
  field_simp
  ring

end WidthOfTheStabilityFieldOf
